import Mathlib

/-!
# Landau–Zener electron capture: algebraic steps for one passage through the crossing

A doubly charged ion captures an electron from hydrogen at a crossing of two diabatic states, 1 (entrance) and 2 (product). Near the crossing their coupling Hc is constant and their potential difference is linear in internuclear distance, with slope of magnitude Fs. Here m is the reduced mass, vv the initial relative speed, hb the reduced Planck constant, and Kk the radial wave number at the crossing. The radial speed u = hb·Kk/m is held constant, and ν = m·Hc²/(hb²·Fs·Kk).

In the perturbation series along a classical path, jumps between states occur at dimensionless times τ = t√(Fs·u/hb), with t measured from the crossing. In these units s1, s2, s3 are the durations of three stays in state 2, and y1, y2, y3 their starting times on a clock that stops during those stays. All variables are taken positive in the theorems.
-/

open Real

namespace LandauZenerElectronCaptureAlgebraicSteps

/-- For the six jump times τ₁ = y1, τ₂ = y1 + s1, τ₃ = y2 + s1, τ₄ = y2 + s1 + s2, τ₅ = y3 + s1 + s2 and τ₆ = y3 + s1 + s2 + s3, the phase (τ₁² − τ₂² + τ₃² − τ₄² + τ₅² − τ₆²)/2 equals −(s1·y1 + s2·y2 + s3·y3) − (s1 + s2 + s3)²/2. -/
theorem six_jump_phase_in_stay_variables (y1 y2 y3 s1 s2 s3 : ℝ) (hy1 : 0 < y1) (hy2 : 0 < y2) (hy3 : 0 < y3) (hs1 : 0 < s1)
    (hs2 : 0 < s2) (hs3 : 0 < s3) :
    (y1 ^ 2 - (y1 + s1) ^ 2 + (y2 + s1) ^ 2 - (y2 + s1 + s2) ^ 2 + (y3 + s1 + s2) ^ 2 - (y3 + s1 + s2 + s3) ^ 2) / 2 = (-(s1 * y1 + s2 * y2 + s3 * y3)) - (s1 + s2 + s3) ^ 2 / 2 := by
  ring

/-- The Landau–Zener exponent 2πν equals g·k/Kk, where g = 2π·Hc²/(hb·vv·Fs) and k = m·vv/hb is the initial wave number. -/
theorem landau_zener_exponent_eq_g_mul_wave_number_ratio (Kk Hc Fs hb m vv : ℝ) (hKk : 0 < Kk) (hHc : 0 < Hc) (hFs : 0 < Fs) (hhb : 0 < hb)
    (hm : 0 < m) (hvv : 0 < vv) :
    2 * π * m * Hc ^ 2 / (hb ^ 2 * Fs * Kk) = 2 * π * Hc ^ 2 / (hb * vv * Fs) * (m * vv / hb) / Kk := by
  field_simp

/-- The prefactor u·(Hc/(hb·u))²·2π/ν of the flux in state 1 equals 2π·Fs/hb. -/
theorem entrance_channel_flux_prefactor_simplifies (Kk Hc Fs hb m : ℝ) (hKk : 0 < Kk) (hHc : 0 < Hc) (hFs : 0 < Fs) (hhb : 0 < hb)
    (hm : 0 < m) :
    hb * Kk / m * (Hc / (hb * (hb * Kk / m))) ^ 2 * 2 * π / (m * Hc ^ 2 / (hb ^ 2 * Fs * Kk)) = 2 * π * Fs / hb := by
  field_simp

end LandauZenerElectronCaptureAlgebraicSteps
